import Mathlib

/-!
# Potential alignment for a charged defect cell whose volume differs from the bulk cell

A charged defect cell is compared with a bulk cell of volume OB. SD and SB sum, over the atoms of the defect and bulk cell, the space integral of the ionic potential (for an electron) minus its point-ion Coulomb part. Convention I keeps the mean potentials SD/OD and SB/OB; convention II sets them to zero. Their alignment terms differ (I minus II) by K = qs·(SD/OD − SB/OB). Here qs is the number of missing electrons, Zt the total valence charge number of the defect cell, and OD = OB·(1 + d) its volume, also written x. For a vacancy in an elemental crystal with Ns bulk-cell atoms, aat is the integral for one atom, w the atomic volume and v = Ns·d. pp is the neutral defect cell's pressure at volume OB, BB the bulk modulus. Formation energies at charges q1, q2 are in error by −q1·kap, −q2·kap.
-/

open Real

namespace PotentialAlignmentForAChargedDefect

/-- With (Zt − qs)·SD/OD in the cell energy and qs·SB/OB in the band-edge term for convention I, and Zt·SD/OD in the cell energy for convention II, the formation energies differ (I minus II) by −K. -/
theorem formation_energy_convention_difference (qs Zt SD SB OD OB : ℝ) (hqs : 0 < qs) (hZt : 0 < Zt) (hSD : 0 < SD) (hSB : 0 < SB)
    (hOD : 0 < OD) (hOB : 0 < OB) :
    (Zt - qs) * SD / OD + qs * SB / OB - Zt * SD / OD = (-qs) * (SD / OD - SB / OB) := by
  ring

/-- For a defect cell larger than the bulk cell, K equals the fixed-volume term qs·(SD − SB)/OB minus (qs·SD/OB)·d/(1 + d). -/
theorem alignment_difference_eq_fixed_volume_term_plus_correction (qs SD SB OB d : ℝ) (hqs : 0 < qs) (hSD : 0 < SD) (hSB : 0 < SB) (hOB : 0 < OB)
    (hd : 0 < d) :
    qs * (SD / (OB * (1 + d)) - SB / OB) = qs * (SD - SB) / OB - qs * SD / OB * d / (1 + d) := by
  field_simp
  ring

/-- The derivative of K with respect to the relative volume change d, taken at d = 0, is −qs·SD/OB. -/
theorem deriv_alignment_difference_at_zero_volume_change (qs SD SB OB : ℝ) (hqs : 0 < qs) (hSD : 0 < SD) (hSB : 0 < SB) (hOB : 0 < OB)
    (hne : OB * (1 + 0) ≠ 0) :
    deriv (fun d ↦ qs * (SD / (OB * (1 + d)) - SB / OB)) 0 = (-qs) * SD / OB := by
  have hder : HasDerivAt (fun d ↦ qs * (SD / (OB * (1 + d)) - SB / OB)) _ 0 :=
    (((hasDerivAt_const _ SD).fun_div (((hasDerivAt_id' _).const_add 1).const_mul OB) (by positivity)).sub_const (SB / OB)).const_mul qs
  rw [hder.deriv]
  field_simp
  ring

/-- For a vacancy in an elemental crystal whose cell has expanded by v atomic volumes, K equals −qs·aat/(Ns·w) times (1 + v)/(1 + v/Ns). -/
theorem vacancy_alignment_difference (qs aat Ns w v : ℝ) (hqs : 0 < qs) (haat : 0 < aat) (hNs : 0 < Ns) (hw : 0 < w)
    (hv : 0 < v) :
    qs * ((Ns - 1) * aat / (Ns * w * (1 + v / Ns)) - aat / w) = (-(qs * aat / (Ns * w))) * (1 + v) / (1 + v / Ns) := by
  field_simp
  ring

/-- If the defect-cell energies of the two conventions differ (I minus II) by −qs·SD/x at volume x, the pressures, as negative volume derivatives of the energies, differ by −qs·SD/x². -/
theorem pressure_convention_difference (qs SD x : ℝ) (hqs : 0 < qs) (hSD : 0 < SD) (hx : 0 < x) :
    -deriv (fun x ↦ (-qs) * SD / x) x = (-qs) * SD / x ^ 2 := by
  have hder : HasDerivAt (fun x ↦ (-qs) * SD / x) _ x :=
    (hasDerivAt_const _ ((-qs) * SD)).fun_div (hasDerivAt_id' _) (by positivity)
  rw [hder.deriv]
  ring

/-- The energy per bulk-cell volume, −pp·d + BB·d²/2, has zero derivative with respect to d at d = pp/BB, for positive pressure pp. -/
theorem elastic_energy_stationary_at_pressure_over_bulk_modulus (pp BB : ℝ) (hpp : 0 < pp) (hBB : 0 < BB) :
    deriv (fun d ↦ (-pp) * d + BB * d ^ 2 / 2) (pp / BB) = 0 := by
  have hder : HasDerivAt (fun d ↦ (-pp) * d + BB * d ^ 2 / 2) _ (pp / BB) :=
    ((hasDerivAt_id' _).const_mul (-pp)).fun_add ((((hasDerivAt_id' _).fun_pow 2).const_mul BB).div_const 2)
  rw [hder.deriv]
  grind

/-- If the formation energies of two different positive charge states q1 and q2 are in error by −q1·kap and −q2·kap, the transition level between them is in error by kap. -/
theorem transition_level_error_eq_kap (q1 q2 kap : ℝ) (hq1 : 0 < q1) (hq2 : 0 < q2) (hkap : 0 < kap) (hne : q2 - q1 ≠ 0) :
    ((-q1) * kap - (-q2) * kap) / (q2 - q1) = kap := by
  field_simp
  ring

/-- For an expanded defect cell, take the core term qs·(SD − SB)/(OB·(1 + d)), which has the bulk reference at the defect cell's volume. Adding qs times the change of the bulk mean potential from volume OB to OB·(1 + d) gives K. -/
theorem strained_bulk_reference_plus_charge_times_step_eq_alignment_difference (qs SD SB OB d : ℝ) (hqs : 0 < qs) (hSD : 0 < SD) (hSB : 0 < SB) (hOB : 0 < OB)
    (hd : 0 < d) :
    qs * (SD - SB) / (OB * (1 + d)) - qs * SB / OB * d / (1 + d) = qs * (SD / (OB * (1 + d)) - SB / OB) := by
  field_simp
  ring

end PotentialAlignmentForAChargedDefect
